import Mathlib

/-!
# Gas velocity in the gap under a separating bar

In a rotary spatial reactor for atomic layer deposition, a substrate moves beneath a stationary bar that separates two gas zones. The gas in the narrow gap is in steady laminar flow with uniform density and viscosity, no slip at either wall, negligible inertia and no radial flow. The gap is treated as straight and uniform.

Here h is the gap height, U the substrate speed, mu the gas viscosity, y the height above the substrate, and G the pressure gradient dp/dx along the direction of motion. The gas velocity along the motion is U (1 − y/h) − G/(2 mu) · y (h − y). The net flow through the gap vanishes when the pressure gradient is 6 mu U/h².
-/

open Real

namespace GasVelocityInTheGapUnder

/-- At the substrate, y = 0, the velocity profile gives the substrate speed U. -/
theorem velocity_at_substrate_eq_substrate_speed (h U mu G : ℝ) (hh : 0 < h) (hU : 0 < U) (hmu : 0 < mu) (hG : 0 < G) :
    U * (1 - 0 / h) - G / (2 * mu) * 0 * (h - 0) = U := by
  ring

/-- At the stationary bar, y = h, the velocity profile gives zero. -/
theorem velocity_at_bar_eq_zero (h U mu G : ℝ) (hh : 0 < h) (hU : 0 < U) (hmu : 0 < mu) (hG : 0 < G) :
    U * (1 - h / h) - G / (2 * mu) * h * (h - h) = 0 := by
  field_simp
  ring

/-- For the pressure gradient 6 mu U/h², the velocity profile equals U (1 − y/h)(1 − 3y/h). -/
theorem velocity_profile_factors_at_balance_gradient (y h U mu : ℝ) (hy : 0 < y) (hh : 0 < h) (hU : 0 < U) (hmu : 0 < mu) :
    U * (1 - y / h) - 6 * mu * U / h ^ 2 / (2 * mu) * y * (h - y) = U * (1 - y / h) * (1 - 3 * y / h) := by
  field_simp
  ring

end GasVelocityInTheGapUnder
